import Mathlib

/-!
# Neutral stress for sideways buckling of a stiff cap on an elastic fin

A long, stiff cap under lengthwise compression sits on a softer fin clamped at its base. Both are linearly elastic and sideways displacements are small. The cap bends as an Euler–Bernoulli beam and moves with the fin top. The fin, free of initial stress, acts as independent vertical cantilever slices; shear within the slices and twist of cap and fin are neglected.

Y and Yu are the Young's moduli of cap and fin, t is the cap thickness, Hh the fin height and b the common width. A sinusoidal sideways displacement has wavenumber q along the line (2π divided by the wavelength). Its neutral stress is the compressive stress in the cap at which it costs no energy. The part of this stress due to cap bending is bend, and the part due to the fin's resistance is found.
-/

open Real

namespace NeutralStressForSidewaysBucklingOf

/-- The neutral compressive force of a sideways wave, divided by the cross-sectional area of the cap, is the sum of the bending stress term and the foundation stress term. -/
theorem neutral_stress_eq_bending_add_foundation (q Y Yu t Hh b bend found : ℝ) (hq : 0 < q) (hY : 0 < Y) (hYu : 0 < Yu) (ht : 0 < t)
    (hHh : 0 < Hh) (hb : 0 < b) (ebend : bend = Y * b ^ 2 * q ^ 2 / 12)
    (efound : found = Yu * b ^ 2 / (4 * t * Hh ^ 3 * q ^ 2)) :
    (Y * t * b ^ 3 / 12 * q ^ 2 + Yu * b ^ 3 / (4 * Hh ^ 3) / q ^ 2) / (b * t) = bend + found := by
  subst efound ebend
  field_simp

/-- For a sideways wave whose length along the line is four times the fin height, the neutral stress is b² (π² Y / (48 Hh²) + Yu / (π² t Hh)). -/
theorem neutral_stress_at_wavelength_four_fin_heights (Y Yu t Hh b : ℝ) (hY : 0 < Y) (hYu : 0 < Yu) (ht : 0 < t) (hHh : 0 < Hh) (hb : 0 < b) :
    Y * b ^ 2 * (π / (2 * Hh)) ^ 2 / 12 + Yu * b ^ 2 / (4 * t * Hh ^ 3 * (π / (2 * Hh)) ^ 2) = b ^ 2 * (π ^ 2 * Y / (48 * Hh ^ 2) + Yu / (π ^ 2 * t * Hh)) := by
  field_simp
  ring

end NeutralStressForSidewaysBucklingOf
